import Mathlib

/-!
# Four-pocket model of a p-type piezoresistive stress rosette

Four equal resistors on a stressed (001) silicon die lie at 0°, 90°, +45°, −45° from [110]. In a model, a fixed number of holes occupies four pockets with Boltzmann statistics, equal mobilities and equal densities of states, each conducting along one of these directions. With stress s′ (axes [110], [−110]), energy-stress couplings Ξ_A, Ξ_B and temperature T, the pocket energy shifts over k_BT are ±u and ±v, where u = Ξ_A(s′₁₁−s′₂₂)/(2k_BT) and v = Ξ_B·s′₁₂/(k_BT).

f1, f2, f3, f4 are the resistances in the order above, divided by their stress-free reference-temperature value and by a factor collecting effects common to all pockets. Their closed forms, sharing the factor Fs, are premises.

To first order in stress, warming multiplies the differences between perpendicular resistors by g(x) = (1+a·x)·t/(t+x), where a is the temperature coefficient of resistance, t the absolute reference temperature and x = T−t.
-/

open Real

namespace FourPocketModelOfAP

/-- The factor Fs = (cosh u + cosh v)/(1 + cosh u · cosh v) shared by the four resistances satisfies 1 − Fs = (cosh u − 1)(cosh v − 1)/(1 + cosh u · cosh v). -/
theorem one_sub_shared_resistance_factor (u v Fs : ℝ) (eFs : Fs = (cosh u + cosh v) / (1 + cosh u * cosh v)) :
    1 - Fs = (cosh u - 1) * (cosh v - 1) / (1 + cosh u * cosh v) := by
  subst eFs
  field_simp
  ring

/-- For a positive temperature coefficient a and reference temperature t, the derivative of the sensitivity factor (1 + a·x)·t/(t + x) with respect to the temperature change x equals a − 1/t at x = 0. -/
theorem initial_temperature_slope_of_sensitivity_factor (a t : ℝ) (ha : 0 < a) (ht : 0 < t) (hne : t + 0 ≠ 0) :
    deriv (fun x ↦ (1 + a * x) * t / (t + x)) 0 = a - 1 / t := by
  have hder : HasDerivAt (fun x ↦ (1 + a * x) * t / (t + x)) _ 0 :=
    ((((hasDerivAt_id' _).const_mul a).const_add 1).mul_const t).fun_div ((hasDerivAt_id' _).const_add t) (by positivity)
  rw [hder.deriv]
  field_simp
  ring

/-- For any u and v, the closed-form normalized resistances at 0° and 90° have the same sum as those at +45° and −45°. -/
theorem perpendicular_resistor_pairs_have_equal_sums (u v Fs f1 f2 f3 f4 : ℝ) (eFs : Fs = (cosh u + cosh v) / (1 + cosh u * cosh v))
    (ef1 : f1 = Fs * (exp u + cosh v) / 2) (ef2 : f2 = Fs * (exp (-u) + cosh v) / 2)
    (ef3 : f3 = Fs * (exp v + cosh u) / 2) (ef4 : f4 = Fs * (exp (-v) + cosh u) / 2) :
    f1 + f2 = f3 + f4 := by
  subst ef4 ef3 ef2 ef1 eFs
  simp only [Real.sinh_eq, Real.cosh_eq, Real.tanh_eq_sinh_div_cosh]
  field_simp
  ring

end FourPocketModelOfAP
